import Mathlib

/-!
# Electromigration stress and void nucleation in a metal line with blocked ends

A current drives atoms along a metal line of length ell with blocked ends; x is the distance from the cathode. The tension σ, counted from its uniform initial value, obeys ∂σ/∂th = kap·∂²σ/∂x², where th is time and kap the constant stress diffusivity. The atomic flux is proportional to ∂σ/∂x + g, with g = eZ*ρj/Ω the electron-wind force per volume (e elementary charge, Z* magnitude of the effective charge number, ρ resistivity, j current density, Ω atomic volume). The solution is the steady profile g·(ell/2 − x) plus decaying odd cosine modes.

A void nucleates when the cathode tension reaches a critical value, which requires j to exceed the threshold current density cc; w = j − cc is the excess. Keeping only the slowest mode, the nucleation time in units of ell²/(π²·kap) is y = ln(8(cc + w)/(π²w)).
-/

open Real

namespace ElectromigrationStressAndVoidNucleationIn

/-- The stress profile made of the steady part and the cosine modes n = 1 and n = 3 has slope −g at the cathode x = 0 at every positive time. This is the condition of zero atomic flux at that end. -/
theorem two_mode_stress_slope_at_cathode (ell kap th g : ℝ) (hell : 0 < ell) (hkap : 0 < kap) (hth : 0 < th) (hg : 0 < g) :
    deriv (fun x ↦ g * (ell / 2 - x) - 4 * g * ell / π ^ 2 * (cos (π * x / ell) * exp ((-π ^ 2) * kap * th / ell ^ 2) + cos (3 * π * x / ell) * exp ((-9) * π ^ 2 * kap * th / ell ^ 2) / 9)) 0 = -g := by
  have hder : HasDerivAt (fun x ↦ g * (ell / 2 - x) - 4 * g * ell / π ^ 2 * (cos (π * x / ell) * exp ((-π ^ 2) * kap * th / ell ^ 2) + cos (3 * π * x / ell) * exp ((-9) * π ^ 2 * kap * th / ell ^ 2) / 9)) _ 0 :=
    (((hasDerivAt_id' _).const_sub (ell / 2)).const_mul g).fun_sub ((((((hasDerivAt_id' _).const_mul π).div_const ell).cos.mul_const (exp ((-π ^ 2) * kap * th / ell ^ 2))).fun_add (((((hasDerivAt_id' _).const_mul (3 * π)).div_const ell).cos.mul_const (exp ((-9) * π ^ 2 * kap * th / ell ^ 2))).div_const 9)).const_mul (4 * g * ell / π ^ 2))
  rw [hder.deriv]
  norm_num

/-- For a fixed positive threshold cc and an excess current density w > 0, the derivative with respect to w of the product w·y, where y is the scaled single-mode nucleation time, equals y − cc/(cc + w). -/
theorem deriv_excess_current_density_mul_scaled_nucleation_time (w cc : ℝ) (hw : 0 < w) (hcc : 0 < cc) :
    deriv (fun w ↦ w * log (8 * (cc + w) / (π ^ 2 * w))) w = log (8 * (cc + w) / (π ^ 2 * w)) - cc / (cc + w) := by
  have hder : HasDerivAt (fun w ↦ w * log (8 * (cc + w) / (π ^ 2 * w))) _ w :=
    (hasDerivAt_id' _).fun_mul (((((hasDerivAt_id' _).const_add cc).const_mul 8).fun_div ((hasDerivAt_id' _).const_mul (π ^ 2)) (by positivity)).log (by positivity))
  rw [hder.deriv]
  field_simp
  ring

end ElectromigrationStressAndVoidNucleationIn
